import Mathlib

/-!
# Threshold energy for band-gap impact ionisation with parabolic bands

A hot carrier in a semiconductor promotes an electron across the band gap G, leaving two carriers of its own kind and one of the opposite kind. Both band edges lie at zero wavevector, the bands are isotropic and parabolic, and energy and crystal momentum are conserved among the carriers alone. Kinetic energies are counted from each carrier's own band edge.

The positive effective masses are a for electrons and b for holes. For an initiating electron, v1 and v2 are the velocities of the two final electrons and v3 that of the hole, all along one line; Vc is their total momentum divided by their total mass 2a + b. The ratio r is the mass of the opposite kind of carrier divided by that of the initiating kind. The threshold in units of the gap is (2 + r)/(1 + r).
-/

open Real

namespace ThresholdEnergyForBandGapImpact

/-- The kinetic energy of the two final electrons and the hole, moving along one line, is that of their total mass moving at Vc plus that of their motion relative to Vc. -/
theorem kinetic_energy_centre_of_mass_split (a b v1 v2 v3 Vc : ℝ) (ha : 0 < a) (hb : 0 < b)
    (eVc : Vc = (a * v1 + a * v2 + b * v3) / (2 * a + b)) :
    (a * v1 ^ 2 + a * v2 ^ 2 + b * v3 ^ 2) / 2 = (2 * a + b) * Vc ^ 2 / 2 + (a * (v1 - Vc) ^ 2 + a * (v2 - Vc) ^ 2 + b * (v3 - Vc) ^ 2) / 2 := by
  subst eVc
  field_simp
  ring

/-- The electron threshold energy G(2a + b)/(a + b), multiplied by 1 − a/(2a + b), equals the gap. This factor is the fraction of the initial kinetic energy left over when the three final carriers move at a common velocity with the same total momentum. -/
theorem electron_threshold_satisfies_energy_balance (a b G : ℝ) (ha : 0 < a) (hb : 0 < b) (hG : 0 < G) :
    G * (2 * a + b) / (a + b) * (1 - a / (2 * a + b)) = G := by
  field_simp
  ring

/-- The thresholds in units of the gap at mass ratios r and 1/r add up to 3. -/
theorem reduced_thresholds_at_inverse_mass_ratios_sum_to_three (r : ℝ) (hr : 0 < r) :
    (2 + r) / (1 + r) + (2 + 1 / r) / (1 + 1 / r) = 3 := by
  field_simp
  ring

/-- The threshold formula for an initiating hole minus that for an initiating electron equals the gap times (b − a)/(b + a). -/
theorem hole_threshold_minus_electron_threshold (a b G : ℝ) (ha : 0 < a) (hb : 0 < b) (hG : 0 < G) :
    G * (a + 2 * b) / (a + b) - G * (b + 2 * a) / (a + b) = G * (b - a) / (b + a) := by
  ring

end ThresholdEnergyForBandGapImpact
